import Mathlib

/-!
# Hydrogen coverage and growth rate in silicon growth from silane

Silicon grows from SiH₄ arriving with flux F proportional to the pressure p. Hydrogen covers a fraction θ (th) of the Ns surface sites per unit area. Molecules adsorb at the rate S₀F(1 − θ)², each adding one Si atom and four H atoms; hydrogen atoms leave at the rate kNsθ. The coefficients S₀ and k follow Arrhenius laws in the substrate temperature T, with activation energies Ea (EA) and Ed = EA + DE, where DE is ΔE = Ed − Ea.

With u = 4S₀F/(kNs), written uu, the steady hydrogen balance is u(1 − θ)² = θ. The steady growth rate R has pressure order q = (1 − θ)/(1 + θ) and apparent activation energy Eapp = Ed − qΔE. When p and T change together at constant coverage, d ln R/d ln p = q + Eapp/ΔE. These expressions are taken as given.
-/

open Real

namespace HydrogenCoverageAndGrowthRateIn

/-- For u > 0, the coverage θ = [1 + 2u − √(1 + 4u)]/(2u) satisfies the steady hydrogen balance u(1 − θ)² = θ. -/
theorem coverage_formula_satisfies_steady_hydrogen_balance (uu : ℝ) (huu : 0 < uu) :
    uu * (1 - (1 + 2 * uu - √(1 + 4 * uu)) / (2 * uu)) ^ 2 = (1 + 2 * uu - √(1 + 4 * uu)) / (2 * uu) := by
  grind

/-- For positive Ea, ΔE and θ, the pressure order q = (1 − θ)/(1 + θ) and the apparent activation energy Eapp = Ed − qΔE satisfy q + Eapp/ΔE = Ed/ΔE, where Ed = Ea + ΔE. The sum is thus independent of the coverage. -/
theorem pressure_order_plus_apparent_energy_ratio_eq_desorption_energy_ratio (EA DE th : ℝ) (hEA : 0 < EA) (hDE : 0 < DE) (hth : 0 < th) :
    (1 - th) / (1 + th) + (EA + DE - DE * (1 - th) / (1 + th)) / DE = (EA + DE) / DE := by
  field_simp
  ring

end HydrogenCoverageAndGrowthRateIn
